import Mathlib

/-!
# Exchange energy and the Bloch crossing in the Hartree–Fock electron gas

A uniform electron gas in D = 3 or 2 dimensions, with interaction C/r and a neutralising background, is described by a plane-wave determinant. The following expressions are taken as given. A spin or valley component with Fermi wave number k has, in 3D, density k³/(6π²) and exchange energy per volume −Ck⁴/(8π³); in 2D, density k²/(4π) and exchange energy per area −Ck³/(3π²). With p equally populated components, the kinetic plus exchange energy per electron, in effective Hartrees, is AA·y²/rs² − BB·y/rs.

Here y = p^(−1/D), yp = p′^(−1/D) for another component number p′, and AA and BB are positive constants depending on D. rs is the radius, in effective Bohr radii, of the sphere or disc holding one electron on average. gam3 (3D) and gam2 (2D) denote γ in a component's exchange energy per electron, −γCk.
-/

open Real

namespace ExchangeEnergyAndTheBlochCrossing

/-- In three dimensions, the magnitude of a component's exchange energy per volume over C, k⁴/(8π³), divided by its density k³/(6π²), equals gam3·k with gam3 = 3/(4π). -/
theorem exchange_per_electron_coefficient_3d (k gam3 : ℝ) (hk : 0 < k) (egam3 : gam3 = 3 / (4 * π)) :
    k ^ 4 / (8 * π ^ 3) / (k ^ 3 / (6 * π ^ 2)) = gam3 * k := by
  subst egam3
  field_simp
  ring

/-- In two dimensions, the magnitude of a component's exchange energy per area over C, k³/(3π²), divided by its density k²/(4π), equals gam2·k with gam2 = 4/(3π). -/
theorem exchange_per_electron_coefficient_2d (k gam2 : ℝ) (hk : 0 < k) (egam2 : gam2 = 4 / (3 * π)) :
    k ^ 3 / (3 * π ^ 2) / (k ^ 2 / (4 * π)) = gam2 * k := by
  subst egam2
  field_simp

/-- At the same rs, the energy per electron with p equally populated components minus that with p′ is the product of (y − yp)/rs² and AA·(y + yp) − BB·rs. -/
theorem energy_difference_between_component_numbers_factors (rs AA BB y yp : ℝ) (hrs : 0 < rs) (hAA : 0 < AA) (hBB : 0 < BB) (hy : 0 < y)
    (hyp : 0 < yp) :
    AA * y ^ 2 / rs ^ 2 - BB * y / rs - (AA * yp ^ 2 / rs ^ 2 - BB * yp / rs) = (y - yp) / rs ^ 2 * (AA * (y + yp) - BB * rs) := by
  field_simp
  ring

/-- The energy per electron with equally populated components equals AA/rs² times the square of y − BB·rs/(2·AA), minus the constant BB²/(4·AA). -/
theorem equal_population_energy_as_completed_square (rs AA BB y : ℝ) (hrs : 0 < rs) (hAA : 0 < AA) (hBB : 0 < BB) (hy : 0 < y) :
    AA * y ^ 2 / rs ^ 2 - BB * y / rs = AA / rs ^ 2 * (y - BB * rs / (2 * AA)) ^ 2 - BB ^ 2 / (4 * AA) := by
  field_simp
  ring

end ExchangeEnergyAndTheBlochCrossing
